import Mathlib

/-!
# Drag on a fibre with slip in the Kuwabara cell

Gas of viscosity μ crosses parallel fibres at superficial velocity U in steady, incompressible creeping flow. Each fibre sits in a coaxial cell with zero vorticity at its outer boundary and Navier slip at the fibre surface. The solid fraction is al; z is the slip length divided by the fibre radius, and y = 1/z.

The flow solution is taken as given: the drag per fibre length is 4πμU·Cc, where Cc = 1/Hh, Hh = Ku + (1 − al)²·w and w = z/(1 + 2z). The hydrodynamic factor Hh equals Ku = −½ ln al − 3/4 + al − al²/4 without slip and tends to Ks = −½ ln al − 1/4 + al²/4 for unlimited slip. The ratio of drag to no-slip drag is Ku/Hh; Rinv is this ratio written in terms of y.
-/

open Real

namespace DragOnAFibreWithSlip

/-- The hydrodynamic factor for unlimited slip, Ks, equals the no-slip factor Ku plus (1 − al)²/2. -/
theorem unlimited_slip_factor_eq_no_slip_factor_add (al Ks Ku : ℝ) (hal : 0 < al) (eKs : Ks = (-log al) / 2 - 1 / 4 + al ^ 2 / 4)
    (eKu : Ku = (-log al) / 2 - 3 / 4 + al - al ^ 2 / 4) :
    Ks = Ku + (1 - al) ^ 2 / 2 := by
  subst eKu eKs
  ring

/-- For z > 0, the dimensionless drag Cc = 1/Hh equals (1 + 2z)/(Ku + 2z·Ks), provided the denominators are nonzero. -/
theorem dimensionless_drag_closed_form (z al Ku w Hh Cc Ks : ℝ) (hz : 0 < z) (hal : 0 < al) (hne : Hh ≠ 0)
    (hne1 : Ku + 2 * z * Ks ≠ 0) (eKu : Ku = (-log al) / 2 - 3 / 4 + al - al ^ 2 / 4)
    (ew : w = z / (1 + 2 * z)) (eHh : Hh = Ku + (1 - al) ^ 2 * w) (eCc : Cc = 1 / Hh)
    (eKs : Ks = (-log al) / 2 - 1 / 4 + al ^ 2 / 4) :
    Cc = (1 + 2 * z) / (Ku + 2 * z * Ks) := by
  subst eKs eCc eHh ew eKu
  field_simp
  ring

/-- For al > 0, the derivative of the no-slip factor Ku with respect to the solid fraction al is −(1 − al)²/(2·al). -/
theorem deriv_no_slip_factor_wrt_solid_fraction (al : ℝ) (hal : 0 < al) :
    deriv (fun al ↦ (-log al) / 2 - 3 / 4 + al - al ^ 2 / 4) al = (-(1 - al) ^ 2) / (2 * al) := by
  have hder : HasDerivAt (fun al ↦ (-log al) / 2 - 3 / 4 + al - al ^ 2 / 4) _ al :=
    (((((hasDerivAt_id' _).log (by positivity)).fun_neg.div_const 2).sub_const (3 / 4)).fun_add (hasDerivAt_id' _)).fun_sub (((hasDerivAt_id' _).fun_pow 2).div_const 4)
  rw [hder.deriv]
  field_simp
  ring

/-- At z = 1/y with y > 0, the ratio Ku/Hh of drag to no-slip drag equals Rinv = Ku·(y + 2)/(Ku·y + 2Ks), provided the denominators are nonzero. -/
theorem drag_ratio_in_terms_of_inverse_slip (y al Ks Ku Rinv : ℝ) (hy : 0 < y) (hal : 0 < al) (hne : Ku * y + 2 * Ks ≠ 0)
    (hne1 : (-log al) / 2 - 3 / 4 + al - al ^ 2 / 4 + (1 - al) ^ 2 * (1 / y / (1 + 2 * (1 / y))) ≠ 0)
    (eKs : Ks = (-log al) / 2 - 1 / 4 + al ^ 2 / 4)
    (eKu : Ku = (-log al) / 2 - 3 / 4 + al - al ^ 2 / 4)
    (eRinv : Rinv = Ku * (y + 2) / (Ku * y + 2 * Ks)) :
    ((-log al) / 2 - 3 / 4 + al - al ^ 2 / 4) / ((-log al) / 2 - 3 / 4 + al - al ^ 2 / 4 + (1 - al) ^ 2 * (1 / y / (1 + 2 * (1 / y)))) = Rinv := by
  subst eRinv eKu eKs
  field_simp
  ring

/-- At y = 0, which corresponds to unlimited slip, the expression Ku·(y + 2)/(Ku·y + 2Ks) for the drag ratio takes the value Ku/Ks, provided Ks is nonzero. -/
theorem drag_ratio_at_zero_inverse_slip (al Ks Ku : ℝ) (hal : 0 < al)
    (hne : ((-log al) / 2 - 3 / 4 + al - al ^ 2 / 4) * 0 + 2 * ((-log al) / 2 - 1 / 4 + al ^ 2 / 4) ≠ 0)
    (hne1 : Ks ≠ 0) (eKs : Ks = (-log al) / 2 - 1 / 4 + al ^ 2 / 4)
    (eKu : Ku = (-log al) / 2 - 3 / 4 + al - al ^ 2 / 4) :
    ((-log al) / 2 - 3 / 4 + al - al ^ 2 / 4) * (0 + 2) / (((-log al) / 2 - 3 / 4 + al - al ^ 2 / 4) * 0 + 2 * ((-log al) / 2 - 1 / 4 + al ^ 2 / 4)) = Ku / Ks := by
  subst eKu eKs
  grind

end DragOnAFibreWithSlip
